import Mathlib

/-!
# Ion fluxes of a dissociated weak acid at zero electric current

A weak acid HA diffuses through a water film in steady one-dimensional transport and partly dissociates into H⁺ and A⁻, the only ions. The solution is ideal, diffusivities are constant, and electroneutrality gives both ions the same concentration c. With x the position in the film and ψ the electric potential in units of RT/F, the ion fluxes are

J₊ = −D₊(dc/dx + c dψ/dx),
J₋ = −D₋(dc/dx − c dψ/dx).

Zero electric current means J₊ = J₋, which fixes the field term:

c dψ/dx = −[(D₊ − D₋)/(D₊ + D₋)] dc/dx.

The theorems are the algebraic steps of substituting this term into each flux. In them, dplus is the diffusivity D₊ of H⁺, dminus is the diffusivity D₋ of A⁻, and grad is the concentration gradient dc/dx. All three are taken to be positive.
-/

open Real

namespace IonFluxesOfADissociatedWeak

/-- With the zero-current field term substituted, the H⁺ flux equals −[2D₊D₋/(D₊ + D₋)] dc/dx. -/
theorem cation_flux_at_zero_current (dplus dminus grad : ℝ) (hdplus : 0 < dplus) (hdminus : 0 < dminus) (hgrad : 0 < grad) :
    (-dplus) * (grad - (dplus - dminus) / (dplus + dminus) * grad) = (-2) * dplus * dminus / (dplus + dminus) * grad := by
  field_simp
  ring

/-- With the zero-current field term substituted, the A⁻ flux also equals −[2D₊D₋/(D₊ + D₋)] dc/dx. -/
theorem anion_flux_at_zero_current (dplus dminus grad : ℝ) (hdplus : 0 < dplus) (hdminus : 0 < dminus) (hgrad : 0 < grad) :
    (-dminus) * (grad + (dplus - dminus) / (dplus + dminus) * grad) = (-2) * dplus * dminus / (dplus + dminus) * grad := by
  field_simp
  ring

end IonFluxesOfADissociatedWeak
